import Mathlib

/-!
# Critical growth speed for composition modulation in an alloy surface layer

An alloy grows at speed vs through a flat, mobile surface layer of thickness hs above frozen material. The free energy density is f(c) + kap·|∇c|², Mo is the mobility, and g = −f″(c₀) > 0 at the deposited composition c₀. To first order in amplitude, a lateral composition modulation of wavenumber k has the growth rate sig = Mo·k²·(g − 2·kap·k²) − vs/hs, taken here as a premise. Some mode grows when vs is below the critical speed hs·Mo·g²/(8·kap).

For a regular solution at temperature T below the spinodal temperature Tₛ, with diffusion activation energy E, put A = E/(k_B·Tₛ) and z = 1 − T/Tₛ, where k_B is Boltzmann's constant. The critical speed is then a temperature-independent constant times z²·exp(A − A/(1 − z))/(1 − z).
-/

open Real

namespace CriticalGrowthSpeedForCompositionModulation

/-- The growth rate of a modulation of wavenumber k can be written as Mo·g²/(8·kap) − vs/hs minus the square term 2·kap·Mo·(k² − g/(4·kap))². -/
theorem growth_rate_completed_square (k g kap Mo hs vs sig : ℝ) (hk : 0 < k) (hg : 0 < g) (hkap : 0 < kap) (hMo : 0 < Mo)
    (hhs : 0 < hs) (hvs : 0 < vs) (esig : sig = Mo * k ^ 2 * (g - 2 * kap * k ^ 2) - vs / hs) :
    sig = Mo * g ^ 2 / (8 * kap) - vs / hs - 2 * kap * Mo * (k ^ 2 - g / (4 * kap)) ^ 2 := by
  subst esig
  field_simp
  ring

/-- The factor exp(A − A/(1 − z))/(1 − z), which multiplies z² in the critical speed, has derivative 1 − A with respect to z at the spinodal, z = 0. -/
theorem critical_speed_correction_factor_slope_at_spinodal (A : ℝ) (hA : 0 < A) :
    deriv (fun z ↦ exp (A - A / (1 - z)) / (1 - z)) 0 = 1 - A := by
  have hder : HasDerivAt (fun z ↦ exp (A - A / (1 - z)) / (1 - z)) _ 0 :=
    (((hasDerivAt_const _ A).fun_div ((hasDerivAt_id' _).const_sub 1) (by positivity)).const_sub A).exp.fun_div ((hasDerivAt_id' _).const_sub 1) (by positivity)
  rw [hder.deriv]
  simp
  ring

end CriticalGrowthSpeedForCompositionModulation
